import Mathlib

/-!
# Recalescence of an isolated undercooled liquid film

An undercooled liquid film crystallises at constant pressure without losing heat, so its enthalpy is conserved. It has one temperature at each moment, its phases have equal density and constant heat capacities, and interface and elastic energies are neglected.

Ta is the melting temperature, x a temperature, th the undercooling (Ta minus the film temperature), f the frozen fraction, and Da the initial undercooling at f = 0. Per unit volume, La is the latent heat at Ta, ca and cb are the heat capacities of liquid and solid, and cf = (1 − f)·ca + f·cb is that of the mixture.

Relative to the liquid at Ta, the enthalpies per unit volume are −ca·th (liquid) and −La − cb·th (solid). Their difference, La − (ca − cb)·th, is the latent heat at undercooling th. The isolated film follows the path th = (ca·Da − f·La)/cf.
-/

open Real

namespace RecalescenceOfAnIsolatedUndercooledLiquid

/-- At the undercooling th = (ca·Da − f·La)/cf, the enthalpies of liquid and solid, weighted by 1 − f and f, add up to the initial enthalpy −ca·Da. -/
theorem enthalpy_on_isolated_path_eq_initial (f Da ca cb La cf th : ℝ) (hf : 0 < f) (hDa : 0 < Da) (hca : 0 < ca) (hcb : 0 < cb)
    (hLa : 0 < La) (hne : cf ≠ 0) (ecf : cf = (1 - f) * ca + f * cb)
    (eth : th = (ca * Da - f * La) / cf) :
    (1 - f) * ((-ca) * th) + f * ((-La) - cb * th) = (-ca) * Da := by
  subst eth ecf
  field_simp
  ring

/-- Along the path of the isolated film, the latent heat at the current undercooling times the heat capacity of the mixture equals ca times the latent heat at the initial undercooling. -/
theorem latent_heat_mul_heat_capacity_eq_initial (f Da ca cb La cf th : ℝ) (hf : 0 < f) (hDa : 0 < Da) (hca : 0 < ca) (hcb : 0 < cb)
    (hLa : 0 < La) (hne : cf ≠ 0) (ecf : cf = (1 - f) * ca + f * cb)
    (eth : th = (ca * Da - f * La) / cf) :
    (La - (ca - cb) * th) * cf = ca * (La - (ca - cb) * Da) := by
  subst eth ecf
  grind

/-- Along the path of the isolated film, the derivative of the undercooling with respect to the frozen fraction is −ca times the latent heat at the initial undercooling, divided by cf². -/
theorem deriv_undercooling_wrt_frozen_fraction (f Da ca cb La cf : ℝ) (hf : 0 < f) (hDa : 0 < Da) (hca : 0 < ca) (hcb : 0 < cb)
    (hLa : 0 < La) (hne : (1 - f) * ca + f * cb ≠ 0) (hne1 : cf ^ 2 ≠ 0)
    (ecf : cf = (1 - f) * ca + f * cb) :
    deriv (fun f ↦ (ca * Da - f * La) / ((1 - f) * ca + f * cb)) f = (-ca) * (La - (ca - cb) * Da) / cf ^ 2 := by
  subst ecf
  have hder : HasDerivAt (fun f ↦ (ca * Da - f * La) / ((1 - f) * ca + f * cb)) _ f :=
    (((hasDerivAt_id' _).mul_const La).const_sub (ca * Da)).fun_div ((((hasDerivAt_id' _).const_sub 1).mul_const ca).fun_add ((hasDerivAt_id' _).mul_const cb)) hne
  rw [hder.deriv]
  ring

/-- With Λ(x) = La − (ca − cb)·(Ta − x) the latent heat at temperature x, the derivative of Λ(x)/x − (ca − cb)·ln(x/Ta) with respect to x is −Λ(x)/x². -/
theorem deriv_latent_heat_over_temperature_sub_log_term (ca cb La Ta x : ℝ) (hca : 0 < ca) (hcb : 0 < cb) (hLa : 0 < La) (hTa : 0 < Ta)
    (hx : 0 < x) :
    deriv (fun x ↦ (La - (ca - cb) * (Ta - x)) / x - (ca - cb) * log (x / Ta)) x = (-(La - (ca - cb) * (Ta - x))) / x ^ 2 := by
  have hder : HasDerivAt (fun x ↦ (La - (ca - cb) * (Ta - x)) / x - (ca - cb) * log (x / Ta)) _ x :=
    (((((hasDerivAt_id' _).const_sub Ta).const_mul (ca - cb)).const_sub La).fun_div (hasDerivAt_id' _) (by positivity)).fun_sub ((((hasDerivAt_id' _).div_const Ta).log (by positivity)).const_mul (ca - cb))
  rw [hder.deriv]
  field_simp
  ring

/-- At f = 1, the formula for the undercooling of the isolated film takes the value (ca·Da − La)/cb. -/
theorem undercooling_at_complete_freezing (Da ca cb La : ℝ) (hDa : 0 < Da) (hca : 0 < ca) (hcb : 0 < cb) (hLa : 0 < La)
    (hne : (1 - 1) * ca + 1 * cb ≠ 0) :
    (ca * Da - 1 * La) / ((1 - 1) * ca + 1 * cb) = (ca * Da - La) / cb := by
  ring

end RecalescenceOfAnIsolatedUndercooledLiquid
